import Mathlib

/-!
# Two steps in the Matsubara pole expansion of the Fermi function

A state of energy E at chemical potential μ and inverse temperature β = 1/(k_B T) has the occupation f(x) = 1/(1 + eˣ) = 1/2 − tanh(x/2)/2, where x = β(E − μ). The logarithmic derivative of the product formula for cosh(x/2) expands f over the pole pairs x = ±i(2n + 1)π, n = 0, 1, 2, …. Keeping the first N ≥ 1 pairs leaves the occupation error Σ_{n≥N} 2x/(x² + (2n + 1)²π²). Its magnitude is bounded by comparison with telescoping sums of the terms 1/((2n + 1 + 2d)² − 1), where d is a dimensionless shift of the pole index n. The theorems give one calculus step and one algebra step of this derivation. In them x, n and d are real numbers, and log is the natural logarithm.
-/

open Real

namespace TwoStepsInTheMatsubaraPole

/-- For a reduced energy x > 0, the derivative of log cosh(x/2) with respect to x equals tanh(x/2)/2. -/
theorem deriv_log_cosh_half_eq_half_tanh_half (x : ℝ) (hx : 0 < x) :
    deriv (fun x ↦ log (cosh (x / 2))) x = tanh (x / 2) / 2 := by
  have hder : HasDerivAt (fun x ↦ log (cosh (x / 2))) _ x :=
    ((hasDerivAt_id' _).div_const 2).cosh.log (by positivity)
  rw [hder.deriv]
  rw [Real.tanh_eq_sinh_div_cosh]
  field_simp

/-- For pole index n > 0 and shift d > 0, the difference 1/(4(n + d)) − 1/(4(n + 1 + d)) equals the comparison term 1/((2n + 1 + 2d)² − 1), whose denominator is assumed nonzero. -/
theorem tail_comparison_term_eq_telescoping_difference (d n : ℝ) (hd : 0 < d) (hn : 0 < n) (hne : (2 * n + 1 + 2 * d) ^ 2 - 1 ≠ 0) :
    1 / (4 * (n + d)) - 1 / (4 * (n + 1 + d)) = 1 / ((2 * n + 1 + 2 * d) ^ 2 - 1) := by
  grind

end TwoStepsInTheMatsubaraPole
